import Mathlib

/-!
# Emissivity and thermal radiation of a wafer

A wafer with two smooth, parallel faces in vacuum has one uniform temperature. For light at normal incidence, powers add instead of amplitudes, and absorption within one wavelength is weak. By Kirchhoff's law the spectral emissivity equals the absorbed fraction of the incident power.

The power reflectivity of a single face is r, and a is the fraction of power that survives one pass through the wafer. The optical thickness u = αd is the absorption coefficient for power, α, times the wafer thickness d, so that a = exp(−u).

For the heat radiated by both faces, x is the absolute temperature of the wafer, b the total emissivity of one face, taken as constant, and q the Stefan–Boltzmann constant.
-/

open Real

namespace EmissivityAndThermalRadiationOfA

/-- One minus the reflected and transmitted fractions of the wafer equals the absorbed fraction (1 − r)(1 − a)/(1 − ra). -/
theorem absorbed_fraction_from_reflected_and_transmitted (r a : ℝ) (hr : 0 < r) (ha : 0 < a) (hne : 1 - r ^ 2 * a ^ 2 ≠ 0) (hne1 : 1 - r * a ≠ 0) :
    1 - (r + (1 - r) ^ 2 * r * a ^ 2 / (1 - r ^ 2 * a ^ 2)) - (1 - r) ^ 2 * a / (1 - r ^ 2 * a ^ 2) = (1 - r) * (1 - a) / (1 - r * a) := by
  field_simp
  ring

/-- At fixed face reflectivity, the derivative of the spectral emissivity with respect to the optical thickness u is (1 − r)² exp(−u)/(1 − r exp(−u))². -/
theorem deriv_spectral_emissivity_optical_thickness (r u : ℝ) (hr : 0 < r) (hu : 0 < u) (hne : 1 - r * exp (-u) ≠ 0)
    (hne1 : (1 - r * exp (-u)) ^ 2 ≠ 0) :
    deriv (fun u ↦ (1 - r) * (1 - exp (-u)) / (1 - r * exp (-u))) u = (1 - r) ^ 2 * exp (-u) / (1 - r * exp (-u)) ^ 2 := by
  have hder : HasDerivAt (fun u ↦ (1 - r) * (1 - exp (-u)) / (1 - r * exp (-u))) _ u :=
    (((hasDerivAt_id' _).fun_neg.exp.const_sub 1).const_mul (1 - r)).fun_div (((hasDerivAt_id' _).fun_neg.exp.const_mul r).const_sub 1) hne
  rw [hder.deriv]
  ring

/-- The power radiated by both faces per wafer area, 2bqx⁴, has the derivative 8bqx³ with respect to the temperature x. -/
theorem deriv_radiated_power_temperature (x b q : ℝ) (hx : 0 < x) (hb : 0 < b) (hq : 0 < q) :
    deriv (fun x ↦ 2 * b * q * x ^ 4) x = 8 * b * q * x ^ 3 := by
  have hder : HasDerivAt (fun x ↦ 2 * b * q * x ^ 4) _ x :=
    ((hasDerivAt_id' _).fun_pow 4).const_mul (2 * b * q)
  rw [hder.deriv]
  ring

end EmissivityAndThermalRadiationOfA
